import Mathlib

/-!
# Tunnelling-front law for the threshold-voltage shift in a bilayer gate stack

In a transistor under constant positive gate voltage, channel electrons tunnel through an interlayer into uniformly distributed, initially empty traps in a high-k layer and stay there. The capture time grows with depth x into that layer as τ₁·exp(x/ls), where ls is the decay length of the tunnelling probability. tt is the stress time and tz the capture time at a fixed depth. The front depth xf is where capture time equals stress time; aa = ln(tt/τ₁) = xf/ls, and u = (x − xf)/ls.

With the front treated as sharp and inside the layer of thickness ds, the threshold-voltage shift is K·(ds·xf − xf²/2). Here K = qN/ε, with elementary charge q, trap density N and the high-k layer's absolute permittivity ε. The theorems use the shift divided by K. Derivatives in aa are derivatives in the logarithm of stress time.
-/

open Real

namespace TunnellingFrontLawForTheThreshold

/-- At a fixed depth, the filled fraction f = 1 − exp(−tt/tz) satisfies the capture rate equation: its derivative with respect to stress time equals the empty fraction 1 − f divided by the capture time tz. -/
theorem trap_occupation_satisfies_rate_equation (tt tz : ℝ) (htt : 0 < tt) (htz : 0 < tz) :
    deriv (fun tt ↦ 1 - exp ((-tt) / tz)) tt = (1 - (1 - exp ((-tt) / tz))) / tz := by
  have hder : HasDerivAt (fun tt ↦ 1 - exp ((-tt) / tz)) _ tt :=
    ((hasDerivAt_id' _).fun_neg.div_const tz).exp.const_sub 1
  rw [hder.deriv]
  ring

/-- Minus the derivative of the occupation profile 1 − exp(−exp(−u)) with respect to the scaled distance u from the front equals exp(−u)·exp(−exp(−u)). -/
theorem negative_slope_of_occupation_profile (u : ℝ) :
    -deriv (fun u ↦ 1 - exp (-exp (-u))) u = exp (-u) * exp (-exp (-u)) := by
  have hder : HasDerivAt (fun u ↦ 1 - exp (-exp (-u))) _ u :=
    (hasDerivAt_id' _).fun_neg.exp.fun_neg.exp.const_sub 1
  rw [hder.deriv]
  ring

/-- The sharp-front shift divided by K, ds·xf − xf²/2, equals its saturation value ds²/2 times the factor 1 − (1 − xf/ds)². -/
theorem sharp_front_shift_as_completed_square (ds xf : ℝ) (hds : 0 < ds) (hxf : 0 < xf) :
    ds * xf - xf ^ 2 / 2 = ds ^ 2 / 2 * (1 - (1 - xf / ds) ^ 2) := by
  field_simp
  ring

/-- With the front at depth ls·aa, the derivative of the sharp-front shift divided by K with respect to the logarithmic time aa equals the decay length ls times the distance ds − ls·aa from the front to the gate. -/
theorem sharp_front_shift_slope_in_log_time (ds ls aa : ℝ) (hds : 0 < ds) (hls : 0 < ls) (haa : 0 < aa) :
    deriv (fun aa ↦ ds * ls * aa - (ls * aa) ^ 2 / 2) aa = ls * (ds - ls * aa) := by
  have hder : HasDerivAt (fun aa ↦ ds * ls * aa - (ls * aa) ^ 2 / 2) _ aa :=
    ((hasDerivAt_id' _).const_mul (ds * ls)).fun_sub ((((hasDerivAt_id' _).const_mul ls).fun_pow 2).div_const 2)
  rw [hder.deriv]
  ring

/-- Where the sharp-front shift is nonzero, its local power-law exponent in time, the derivative with respect to aa divided by the shift itself, equals (ls/xf)·(ds − xf)/(ds − xf/2) with xf = ls·aa. -/
theorem sharp_front_local_time_exponent (ds ls aa : ℝ) (hds : 0 < ds) (hls : 0 < ls) (haa : 0 < aa)
    (hne : ds * ls * aa - (ls * aa) ^ 2 / 2 ≠ 0) (hne1 : ds - ls * aa / 2 ≠ 0) :
    deriv (fun aa ↦ ds * ls * aa - (ls * aa) ^ 2 / 2) aa / (ds * ls * aa - (ls * aa) ^ 2 / 2) = ls / (ls * aa) * (ds - ls * aa) / (ds - ls * aa / 2) := by
  have hder : HasDerivAt (fun aa ↦ ds * ls * aa - (ls * aa) ^ 2 / 2) _ aa :=
    ((hasDerivAt_id' _).const_mul (ds * ls)).fun_sub ((((hasDerivAt_id' _).const_mul ls).fun_pow 2).div_const 2)
  rw [hder.deriv]
  field_simp
  ring

end TunnellingFrontLawForTheThreshold
